import Mathlib

/-!
# Sensitivities in inferring the cooling rate that flattens a polysilicon film

A polysilicon film grown from silane on a wafer of radius R has thickness h(r) = h(R)[1 − s(R² − r²)].

In the first theorem, a line in r² is fitted to thickness readings: u is its slope, hm the mean thickness and L is R² minus the mean r². The fitted edge thickness is hm + u·L, and s = u/(hm + u·L).

In the others, u is s at constant temperature and −m is s for steady edge cooling at rate B₁. The surface rate constant divided by temperature T varies as exp(g·T), and w is half the edge's temperature drop during deposition. The model premise is −m = u·cosh(g·w) − g·B₁/(4a), with a the thermal diffusivity. Hence fA = 4a/B₁ and fB = B⁎/B₁, where B⁎ = 4a·u/g is the cooling rate that flattens the film to leading order.
-/

open Real

namespace SensitivitiesInInferringTheCoolingRate

/-- At fixed mean thickness, the derivative of the profile coefficient s with respect to the fitted slope is 1 − s·L divided by the fitted edge thickness. -/
theorem deriv_profile_coefficient_wrt_fitted_slope (u L hm : ℝ) (hu : 0 < u) (hL : 0 < L) (hhm : 0 < hm) :
    deriv (fun u ↦ u / (hm + u * L)) u = (1 - u * L / (hm + u * L)) / (hm + u * L) := by
  have hder : HasDerivAt (fun u ↦ u / (hm + u * L)) _ u :=
    (hasDerivAt_id' _).fun_div (((hasDerivAt_id' _).mul_const L).const_add hm) (by positivity)
  rw [hder.deriv]
  field_simp

/-- The relative change of the inferred flattening rate per unit change of the constant-temperature profile coefficient u is m/(u·(u·cosh(g·w) + m)), with the cooled run's profile held fixed. -/
theorem relative_sensitivity_of_flattening_rate_to_constant_temperature_profile (g w u m fB : ℝ) (hg : 0 < g) (hw : 0 < w) (hu : 0 < u) (hm : 0 < m)
    (efB : fB = u / (u * cosh (g * w) + m)) :
    deriv (fun u ↦ u / (u * cosh (g * w) + m)) u / fB = m / (u * (u * cosh (g * w) + m)) := by
  subst efB
  have hder : HasDerivAt (fun u ↦ u / (u * cosh (g * w) + m)) _ u :=
    (hasDerivAt_id' _).fun_div (((hasDerivAt_id' _).mul_const (cosh (g * w))).add_const m) (by positivity)
  rw [hder.deriv]
  field_simp
  ring

/-- The relative change of the inferred flattening rate per relative change of the temperature coefficient g is −u·g·w·sinh(g·w)/(u·cosh(g·w) + m), with both film profiles held fixed. -/
theorem log_sensitivity_of_flattening_rate_to_temperature_coefficient (g w u m fB : ℝ) (hg : 0 < g) (hw : 0 < w) (hu : 0 < u) (hm : 0 < m)
    (efB : fB = u / (u * cosh (g * w) + m)) :
    g * deriv (fun g ↦ u / (u * cosh (g * w) + m)) g / fB = (-u) * g * w * sinh (g * w) / (u * cosh (g * w) + m) := by
  subst efB
  have hder : HasDerivAt (fun g ↦ u / (u * cosh (g * w) + m)) _ g :=
    (hasDerivAt_const _ u).fun_div ((((hasDerivAt_id' _).mul_const w).cosh.const_mul u).add_const m) (by positivity)
  rw [hder.deriv]
  field_simp
  ring

/-- The relative change of the inferred thermal diffusivity per relative change of the temperature coefficient g is 1 − u·g·w·sinh(g·w)/(u·cosh(g·w) + m), with both film profiles held fixed. -/
theorem log_sensitivity_of_thermal_diffusivity_to_temperature_coefficient (g w u m fA : ℝ) (hg : 0 < g) (hw : 0 < w) (hu : 0 < u) (hm : 0 < m)
    (efA : fA = g / (u * cosh (g * w) + m)) :
    g * deriv (fun g ↦ g / (u * cosh (g * w) + m)) g / fA = 1 - u * g * w * sinh (g * w) / (u * cosh (g * w) + m) := by
  subst efA
  have hder : HasDerivAt (fun g ↦ g / (u * cosh (g * w) + m)) _ g :=
    (hasDerivAt_id' _).fun_div ((((hasDerivAt_id' _).mul_const w).cosh.const_mul u).add_const m) (by positivity)
  rw [hder.deriv]
  field_simp

end SensitivitiesInInferringTheCoolingRate
